import Mathlib

/-!
# Drift and noise of the differential mode in a subthreshold SRAM cell

A symmetric SRAM cell consists of two matched, cross-coupled subthreshold inverters with supply V_DD, slope factor n and node capacitance C. The node voltages u₁, u₂ are measured from V_DD/2 in thermal voltages φ = k_BT/q (q: elementary charge). With aa = 1/n, rr = exp(−V_DD/(2φ)) and time constant τ, node 1 obeys τ·du₁/dt = −sinh(aa·u₂) − rr·sinh(u₁−aa·u₂).

The common mode is assumed held at zero, so the differential mode is x = u₁ = −u₂. Its drift is f(x) = [sinh(aa·x) − rr·sinh((1+aa)·x)]/τ. Independent shot noises give the diffusion coefficient 𝒟(x) = [cosh(aa·x) + rr·cosh((1+aa)·x)]/(4·ns·τ), where ns = Cφ/q.

For the drift truncated to ex−bx³−cx⁵ with positive coefficients, set ka = c/b and yy = e/b. The stable state's squared amplitude, divided by yy, is then 2/(1+√(1+4·ka·yy)).
-/

open Real

namespace DriftAndNoiseOfTheDifferential

/-- For u₁ = x and u₂ = −x with x > 0, the right side of the node equation equals sinh(aa·x) − rr·sinh((1+aa)·x), which is τ·f(x). -/
theorem node_equation_at_zero_common_mode_gives_drift (x aa rr : ℝ) (hx : 0 < x) (haa : 0 < aa) (hrr : 0 < rr) :
    (-sinh (aa * (-x))) - rr * sinh (x - aa * (-x)) = sinh (aa * x) - rr * sinh ((1 + aa) * x) := by
  simp only [Real.sinh_eq, Real.cosh_eq, Real.tanh_eq_sinh_div_cosh]
  field_simp
  ring

/-- At zero supply (rr = 1), the linearised variance 𝒟(0)/(−f′(0)) of the differential mode, written with τ cancelled, equals 1/(2·ns). -/
theorem linearised_variance_at_zero_supply (aa ns : ℝ) (haa : 0 < aa) (hns : 0 < ns)
    (hne : -deriv (fun x ↦ sinh (aa * x) - sinh ((1 + aa) * x)) 0 ≠ 0) :
    (cosh (aa * 0) + cosh ((1 + aa) * 0)) / (4 * ns) / (-deriv (fun x ↦ sinh (aa * x) - sinh ((1 + aa) * x)) 0) = 1 / (2 * ns) := by
  have hder : HasDerivAt (fun x ↦ sinh (aa * x) - sinh ((1 + aa) * x)) _ 0 :=
    ((hasDerivAt_id' _).const_mul aa).sinh.fun_sub ((hasDerivAt_id' _).const_mul (1 + aa)).sinh
  rw [hder.deriv]
  field_simp
  ring

/-- The derivative of τ·f(x) with respect to x at the origin, which is τ times the linear drift coefficient e, equals aa − rr·(1+aa). -/
theorem drift_slope_at_origin (aa rr : ℝ) (haa : 0 < aa) (hrr : 0 < rr) :
    deriv (fun x ↦ sinh (aa * x) - rr * sinh ((1 + aa) * x)) 0 = aa - rr * (1 + aa) := by
  have hder : HasDerivAt (fun x ↦ sinh (aa * x) - rr * sinh ((1 + aa) * x)) _ 0 :=
    ((hasDerivAt_id' _).const_mul aa).sinh.fun_sub (((hasDerivAt_id' _).const_mul (1 + aa)).sinh.const_mul rr)
  rw [hder.deriv]
  norm_num

/-- The expression 2/(1+√(1+4·ka·yy)) for the scaled squared amplitude of the stable state under the quintic drift has derivative −ka with respect to yy at yy = 0. -/
theorem scaled_squared_amplitude_slope_at_zero (ka : ℝ) (hka : 0 < ka) (hne : 1 + √(1 + 4 * ka * 0) ≠ 0) :
    deriv (fun yy ↦ 2 / (1 + √(1 + 4 * ka * yy))) 0 = -ka := by
  have hder : HasDerivAt (fun yy ↦ 2 / (1 + √(1 + 4 * ka * yy))) _ 0 :=
    (hasDerivAt_const _ 2).fun_div (((((hasDerivAt_id' _).const_mul (4 * ka)).const_add 1).sqrt (by positivity)).const_add 1) (by positivity)
  rw [hder.deriv]
  simp
  ring

end DriftAndNoiseOfTheDifferential
